import Mathlib

/-!
# Carrier charge and field slope in the n-base of an IGBT

In the short circuit of an insulated-gate bipolar transistor (IGBT), electrons and holes cross the n-base between the p-body and the buffer. The model is one-dimensional and stationary, with uniformly distributed ionised donors, saturated drift velocities throughout the base, and no diffusion, generation or recombination. The saturated drift velocities are a for holes and b for electrons, and g is the fraction of the total current density carried by holes. The base has thickness L and carries the voltage U; x is the distance from the p-body junction towards the buffer. The net charge density of donors, holes and electrons, divided by the permittivity, is k, here taken as positive. The field strength at x is U/L + k(L/2 − x).
-/

open Real

namespace CarrierChargeAndFieldSlopeIn

/-- When holes carry the fraction a/(a + b) of the current density, the charge densities of holes and electrons cancel. -/
theorem carrier_charge_zero_at_balancing_hole_fraction (a b : ℝ) (ha : 0 < a) (hb : 0 < b) :
    a / (a + b) / a - (1 - a / (a + b)) / b = 0 := by
  field_simp
  ring

/-- The excess of electron charge density over hole charge density (in magnitude), per unit of total current density and multiplied by the electron velocity b, equals one minus the ratio of the hole fraction g to a/(a + b). -/
theorem scaled_electron_excess_eq_one_sub_hole_fraction_ratio (a b g : ℝ) (ha : 0 < a) (hb : 0 < b) (hg : 0 < g) :
    b * ((1 - g) / b - g / a) = 1 - g * (a + b) / a := by
  field_simp
  ring

/-- The derivative of the linear field strength profile with respect to the position x is −k, the negative of the net charge density divided by the permittivity. -/
theorem field_strength_slope_eq_neg_charge_density_over_permittivity (x L U k : ℝ) (hx : 0 < x) (hL : 0 < L) (hU : 0 < U) (hk : 0 < k) :
    deriv (fun x ↦ U / L + k * (L / 2 - x)) x = -k := by
  have hder : HasDerivAt (fun x ↦ U / L + k * (L / 2 - x)) _ x :=
    (((hasDerivAt_id' _).const_sub (L / 2)).const_mul k).const_add (U / L)
  rw [hder.deriv]
  ring

end CarrierChargeAndFieldSlopeIn
